import Mathlib

/-!
# Integrand identities for the resonance integral of a damped oscillator

A proof mass on a spring, treated as one linear mode with viscous damping, is driven by a base acceleration with a flat spectrum, extended to infinite frequency. The variance of its displacement is then proportional to the resonance integral J = ∫₀^∞ du / ((1 − u²)² + u²/q²). Here q > 0 is the quality factor, and u = ω/ω₀ > 0 is the angular drive frequency divided by the undamped angular resonance frequency. The integrand is the squared magnitude of the displacement response divided by its static value. The symbol w > 0 is the new variable in the substitution u = 1/w, for which |du/dw| = 1/w². The theorems are pointwise identities between integrands, used in evaluating J by substitution. Each assumes that its resonance denominators are nonzero.
-/

open Real

namespace IntegrandIdentitiesForTheResonanceIntegral

/-- The resonance integrand evaluated at u = 1/w and multiplied by the Jacobian factor 1/w² equals w² / ((1 − w²)² + w²/q²), the same integrand at w with its numerator 1 replaced by w². -/
theorem resonance_integrand_under_reciprocal_substitution (q w : ℝ) (hq : 0 < q) (hw : 0 < w)
    (hne : (1 - (1 / w) ^ 2) ^ 2 + (1 / w) ^ 2 / q ^ 2 ≠ 0)
    (hne1 : (1 - w ^ 2) ^ 2 + w ^ 2 / q ^ 2 ≠ 0) :
    1 / ((1 - (1 / w) ^ 2) ^ 2 + (1 / w) ^ 2 / q ^ 2) / w ^ 2 = w ^ 2 / ((1 - w ^ 2) ^ 2 + w ^ 2 / q ^ 2) := by
  field_simp
  ring

/-- The sum of the resonance integrands with numerators 1 and u², (1 + u²) / ((1 − u²)² + u²/q²), equals (dv/du) / (v² + 1/q²), where v = u − 1/u. -/
theorem summed_resonance_integrands_eq_lorentzian_times_derivative (u q : ℝ) (hu : 0 < u) (hq : 0 < q) (hne : (1 - u ^ 2) ^ 2 + u ^ 2 / q ^ 2 ≠ 0)
    (hne1 : (u - 1 / u) ^ 2 + 1 / q ^ 2 ≠ 0) :
    (1 + u ^ 2) / ((1 - u ^ 2) ^ 2 + u ^ 2 / q ^ 2) = deriv (fun u ↦ u - 1 / u) u / ((u - 1 / u) ^ 2 + 1 / q ^ 2) := by
  have hder : HasDerivAt (fun u ↦ u - 1 / u) _ u :=
    (hasDerivAt_id' _).fun_sub ((hasDerivAt_const _ 1).fun_div (hasDerivAt_id' _) (by positivity))
  rw [hder.deriv]
  field_simp
  ring

end IntegrandIdentitiesForTheResonanceIntegral
